import Mathlib

/-!
# The kernel of two-photon biexciton excitation in a quantum dot

A quantum dot is modelled as a three-level ladder without relaxation or dephasing: empty dot, exciton (energy ħω_x) and biexciton (energy ħω₀ = 2ħω_x − E_B, with binding energy E_B > 0). A weak pulse drives the initially empty dot, and F(w) is the Fourier transform of its envelope about the carrier ω₀/2. In the theorems, w is the angular frequency offset from ω₀/2, and Dl = ω_x − ω₀/2 = E_B/(2ħ) is the detuning of the exciton above the carrier.

In the rotating-wave approximation and at second order in the field, the final biexciton amplitude is proportional to ∫ F(w)F(−w)/(Dl − w − i0) dw. Each w is a path that absorbs first at ω₀/2 + w, then at ω₀/2 − w. Since F(w)F(−w) is even, only the even part of the kernel 1/(Dl − w) enters the principal value. The theorems are algebraic identities for this even part.
-/

open Real

namespace TheKernelOfTwoPhotonBiexciton

/-- For positive detuning Dl and away from the exciton resonances w = ±Dl, the average of the kernels 1/(Dl − w) and 1/(Dl + w) for the two orders of absorption equals Dl/(Dl² − w²). -/
theorem even_part_of_two_photon_kernel (w Dl : ℝ) (hDl : 0 < Dl) (hne : Dl - w ≠ 0) (hne1 : Dl + w ≠ 0)
    (hne2 : Dl ^ 2 - w ^ 2 ≠ 0) :
    (1 / (Dl - w) + 1 / (Dl + w)) / 2 = Dl / (Dl ^ 2 - w ^ 2) := by
  field_simp
  ring

/-- For positive detuning Dl and w² ≠ Dl², the even kernel Dl/(Dl² − w²) equals the constant 1/Dl times the factor 1 + w²/(Dl² − w²). -/
theorem even_kernel_eq_constant_with_relative_correction (w Dl : ℝ) (hDl : 0 < Dl) (hne : Dl ^ 2 - w ^ 2 ≠ 0) :
    Dl / (Dl ^ 2 - w ^ 2) = (1 + w ^ 2 / (Dl ^ 2 - w ^ 2)) / Dl := by
  field_simp
  ring

end TheKernelOfTwoPhotonBiexciton
